import Mathlib

/-!
# Off-centre dipoles coupled by a soft polar mode

Impurity dipoles of magnitude d sit in a cubic crystal with a soft polar mode. The polarisation is divergence-free, and the direct interaction of the bare dipoles is left out. One dipole, perpendicular to the wavevector q, induces the Fourier component P of the polarisation along itself. e0 is the vacuum permittivity, ep the soft-mode part of the host's relative permittivity, and g the local-field factor, with local field g·P/(3·e0). w is q²·rc², where rc is the correlation length of the mode, and dst = g·ep·d/3 is the moment induced in the host at long wavelength.

For two dipoles, x, y, z are the components of their separation and r is their distance, all in units of rc. Jpar and Jper are the couplings of dipole components along and perpendicular to the joining line, in units of dst²/(e0·ep·rc³); positive values favour parallel alignment.
-/

open Real

namespace OffCentreDipolesCoupledByA

/-- At the polarisation P = dst/(1 + w), the derivative of the host energy (1 + w)·P²/(2·e0·ep) with respect to P equals g·d/(3·e0), the force that the dipole exerts on P. -/
theorem host_energy_slope_eq_dipole_force (w e0 ep g d dst : ℝ) (hw : 0 < w) (he0 : 0 < e0) (hep : 0 < ep) (hg : 0 < g)
    (hd : 0 < d) (edst : dst = g * ep * d / 3) :
    deriv (fun P ↦ (1 + w) * P ^ 2 / (2 * e0 * ep)) (dst / (1 + w)) = g * d / (3 * e0) := by
  subst edst
  have hder : HasDerivAt (fun P ↦ (1 + w) * P ^ 2 / (2 * e0 * ep)) _ (g * ep * d / 3 / (1 + w)) :=
    (((hasDerivAt_id' _).fun_pow 2).const_mul (1 + w)).div_const (2 * e0 * ep)
  rw [hder.deriv]
  grind

/-- At the polarisation P = dst/(1 + w), the host energy and the energy of the dipole in the local field add up to −dst²/(2·e0·ep·(1 + w)). -/
theorem energy_at_induced_polarisation (w e0 ep g d dst : ℝ) (hw : 0 < w) (he0 : 0 < e0) (hep : 0 < ep) (hg : 0 < g)
    (hd : 0 < d) (edst : dst = g * ep * d / 3) :
    (1 + w) * (dst / (1 + w)) ^ 2 / (2 * e0 * ep) - g * d * (dst / (1 + w)) / (3 * e0) = (-dst ^ 2) / (2 * e0 * ep * (1 + w)) := by
  subst edst
  field_simp
  ring

/-- The isotropic part of the coupling between two dipoles, (Jpar + 2·Jper)/3, equals exp(−r)/(6πr). -/
theorem isotropic_coupling_eq_screened_coulomb (x y z r Jpar Jper : ℝ) (hx : 0 < x) (hy : 0 < y) (hz : 0 < z)
    (er : r = √(x ^ 2 + y ^ 2 + z ^ 2))
    (eJpar : Jpar = 2 * (1 - (1 + r) * exp (-r)) / (4 * π * r ^ 3))
    (eJper : Jper = ((1 + r + r ^ 2) * exp (-r) - 1) / (4 * π * r ^ 3)) :
    (Jpar + 2 * Jper) / 3 = exp (-r) / (6 * π * r) := by
  subst eJper eJpar er
  field_simp
  ring

/-- The coefficient of the traceless part of the coupling, (Jpar − Jper)/3, equals the dipolar form 1/(4πr³) times the factor 1 − (1 + r + r²/3)·exp(−r). -/
theorem traceless_coupling_eq_modified_dipolar (x y z r Jpar Jper : ℝ) (hx : 0 < x) (hy : 0 < y) (hz : 0 < z)
    (er : r = √(x ^ 2 + y ^ 2 + z ^ 2))
    (eJpar : Jpar = 2 * (1 - (1 + r) * exp (-r)) / (4 * π * r ^ 3))
    (eJper : Jper = ((1 + r + r ^ 2) * exp (-r) - 1) / (4 * π * r ^ 3)) :
    (Jpar - Jper) / 3 = (1 - (1 + r + r ^ 2 / 3) * exp (-r)) / (4 * π * r ^ 3) := by
  subst eJper eJpar er
  ring

end OffCentreDipolesCoupledByA
